import Mathlib

/-!
# Driving force for crystallisation with a heat capacity difference equal to the entropy of fusion

An undercooled liquid and a crystal of the same composition are held at constant pressure. Here t is the absolute temperature, tm the melting temperature and sf the molar entropy of fusion. Differences are taken as liquid minus crystal. The heat capacity difference is assumed constant and equal to sf, so the enthalpy difference is sf·t and the entropy difference is sf·(1 − log(tm/t)), where log is the natural logarithm. The Gibbs energy difference is the driving force for crystallisation.

In the Thompson–Spaepen form of the driving force, 2y replaces log(tm/t), with y = (tm − t)/(tm + t). For 0 < t < tm, the relative error of this replacement is less than y²/(3(1 − y²)).
-/

open Real

namespace DrivingForceForCrystallisationWithA

/-- The enthalpy difference sf·t minus t times the entropy difference sf·(1 − log(tm/t)) equals sf·t·log(tm/t), the logarithmic form of the driving force. -/
theorem driving_force_from_enthalpy_and_entropy (t tm sf : ℝ) (ht : 0 < t) (htm : 0 < tm) (hsf : 0 < sf) :
    sf * t - t * sf * (1 - log (tm / t)) = sf * t * log (tm / t) := by
  ring

/-- With y = (tm − t)/(tm + t), the logarithm of (1 + y)/(1 − y) equals the logarithm of the temperature ratio tm/t. -/
theorem log_temperature_ratio_in_terms_of_y (t tm : ℝ) (ht : 0 < t) (htm : 0 < tm) (hne : 1 - (tm - t) / (tm + t) ≠ 0) :
    log ((1 + (tm - t) / (tm + t)) / (1 - (tm - t) / (tm + t))) = log (tm / t) := by
  field_simp
  ring

/-- With y = (tm − t)/(tm + t), the error bound y²/(3(1 − y²)) equals the squared undercooling (tm − t)² divided by 12·t·tm. -/
theorem relative_error_bound_in_terms_of_temperatures (t tm : ℝ) (ht : 0 < t) (htm : 0 < tm) (hne : 3 * (1 - ((tm - t) / (tm + t)) ^ 2) ≠ 0) :
    ((tm - t) / (tm + t)) ^ 2 / (3 * (1 - ((tm - t) / (tm + t)) ^ 2)) = (tm - t) ^ 2 / (12 * t * tm) := by
  grind

end DrivingForceForCrystallisationWithA
